import Mathlib

/-!
# Small-r exponent of s1/2 states at a point nucleus: identities for the DKH1 and Dirac conditions

An s1/2 electron is bound by a point nucleus, V = −gg/r, with gg = Zα (ħ=mₑ=c=1). Its radial momentum function (p times the amplitude) is assumed to fall as p^(−mu−1), giving ψ ~ r^(mu−1) at small r for 0 < mu < 1.

M0 and M1 are the integrals (1/π)∫₀^∞ Qₗ((x+1/x)/2) x^(−mu−1) dx for l = 0, 1, where Qₗ are Legendre functions of the second kind. Their closed forms M0 = tan(π·mu/2)/mu and M1 = mu·cot(π·mu/2)/(1−mu²) are taken as hypotheses. In the series for π·M1 over k = 1, 2, …, the variable y stands for k−1, treated as real.

Fm = (M0+M1)/2 and Gm = (M0−M1)/2 come from the potential's diagonal and off-diagonal blocks after the free-particle Foldy-Wouthuysen transformation. The exponent obeys gg·Fm = 1 for the first-order Douglas-Kroll-Hess (DKH1) Hamiltonian and gg²·M0·M1 = 1 for the Dirac equation.
-/

open Real

namespace SmallRExponentOfSStates

/-- For k = y + 1 > 1, mu > 0 and nonzero denominators, the term 16k²/[(4k² − 1)(4k² − mu²)] of the series for π·M1 equals [4/(1 − mu²)]·[1/(4k² − 1) − mu²/(4k² − mu²)]. -/
theorem m1_series_term_partial_fractions (mu y : ℝ) (hmu : 0 < mu) (hy : 0 < y)
    (hne : (4 * (y + 1) ^ 2 - 1) * (4 * (y + 1) ^ 2 - mu ^ 2) ≠ 0) (hne1 : 1 - mu ^ 2 ≠ 0)
    (hne2 : 4 * (y + 1) ^ 2 - 1 ≠ 0) (hne3 : 4 * (y + 1) ^ 2 - mu ^ 2 ≠ 0) :
    16 * (y + 1) ^ 2 / ((4 * (y + 1) ^ 2 - 1) * (4 * (y + 1) ^ 2 - mu ^ 2)) = 4 / (1 - mu ^ 2) * (1 / (4 * (y + 1) ^ 2 - 1) - mu ^ 2 / (4 * (y + 1) ^ 2 - mu ^ 2)) := by
  grind

/-- For mu > 0 and nonzero denominators, the product of the closed forms of M0 and M1 is 1/(1 − mu²). -/
theorem m0_mul_m1_eq_inv_one_sub_mu_sq (mu M0 M1 : ℝ) (hmu : 0 < mu) (hne : tan (π * mu / 2) * (1 - mu ^ 2) ≠ 0)
    (hne1 : 1 - mu ^ 2 ≠ 0) (eM0 : M0 = tan (π * mu / 2) / mu)
    (eM1 : M1 = mu / (tan (π * mu / 2) * (1 - mu ^ 2))) :
    M0 * M1 = 1 / (1 - mu ^ 2) := by
  subst eM1 eM0
  grind

/-- For positive mu and gg and nonzero denominators, the DKH1 expression 1 − gg·Fm plus the off-diagonal term gg²·Gm²/(1 + gg·Fm) equals the Dirac expression 1 − gg²·M0·M1 divided by 1 + gg·Fm. -/
theorem dkh1_expression_plus_off_diagonal_term_eq_scaled_dirac_expression (mu gg M0 M1 Fm Gm : ℝ) (hmu : 0 < mu) (hgg : 0 < gg)
    (hne : tan (π * mu / 2) * (1 - mu ^ 2) ≠ 0) (hne1 : 1 + gg * Fm ≠ 0)
    (eM0 : M0 = tan (π * mu / 2) / mu) (eM1 : M1 = mu / (tan (π * mu / 2) * (1 - mu ^ 2)))
    (eFm : Fm = (M0 + M1) / 2) (eGm : Gm = (M0 - M1) / 2) :
    1 - gg * Fm + gg ^ 2 * Gm ^ 2 / (1 + gg * Fm) = (1 - gg ^ 2 * M0 * M1) / (1 + gg * Fm) := by
  subst eGm eFm eM1 eM0
  grind

end SmallRExponentOfSStates
